import Mathlib

/-!
# Output power of a passive optical device and plane-wave channels

Partially coherent light in a narrow frequency band enters a passive, linear optical device through four orthogonal input channels. The coherency matrix of the incident light has the eigenvalues p1, p2, p3 and p4, in descending order; they are the powers in its four eigenmodes. Two orthogonal output channels are selected, and m1, m2, m3 and m4 are the fractions of the power in the respective eigenmodes that reach these two outputs together. The power in the selected outputs is therefore p1·m1 + p2·m2 + p3·m3 + p4·m4.

For counting the channels of a beam, the field is described by plane waves in a lossless medium. Here th is the angle between a wave and the normal of the port, and kk = 2π·n_r/λ₀ is the wavenumber in the medium, with refractive index n_r and vacuum wavelength λ₀. The transverse wavevector has the magnitude kk·sin th.
-/

open Real

namespace OutputPowerOfAPassiveOptical

/-- The sum of the eigenvalues p1 and p2 minus the power in the two selected outputs equals a sum of four terms. Three contain differences between p2 and another eigenvalue, and the fourth is p2 times the amount by which the fractions m1 to m4 together fall short of 2. -/
theorem two_largest_eigenvalues_sub_output_power_eq (p1 p2 p3 p4 m1 m2 m3 m4 : ℝ) (hp1 : 0 < p1) (hp2 : 0 < p2) (hp3 : 0 < p3) (hp4 : 0 < p4)
    (hm1 : 0 < m1) (hm2 : 0 < m2) (hm3 : 0 < m3) (hm4 : 0 < m4) :
    p1 + p2 - (p1 * m1 + p2 * m2 + p3 * m3 + p4 * m4) = (p1 - p2) * (1 - m1) + (p2 - p3) * m3 + (p2 - p4) * m4 + p2 * (2 - m1 - m2 - m3 - m4) := by
  ring

/-- The magnitude of the transverse wavevector times its derivative with respect to the angle th equals kk² · cos th · sin th. -/
theorem transverse_wavevector_mul_deriv_angle (th kk : ℝ) (hth : 0 < th) (hkk : 0 < kk) :
    kk * sin th * deriv (fun th ↦ kk * sin th) th = kk ^ 2 * cos th * sin th := by
  have hder : HasDerivAt (fun th ↦ kk * sin th) _ th :=
    (hasDerivAt_id' _).sin.const_mul kk
  rw [hder.deriv]
  ring

end OutputPowerOfAPassiveOptical
